import Mathlib

/-!
# Elastic energy of a coherent inclusion and a coherent film

A region of SiGe is buried coherently in an infinite Ge matrix, with no external load. For comparison, a laterally uniform coherent film with a free top surface lies on an unstrained substrate. Elasticity is linear and isotropic, strains are small, and all regions have the same moduli: Young's modulus EY, Poisson's ratio nu, first Lamé constant lam and shear modulus mus. The linear misfit f is the free lattice parameter of the inclusion or film minus that of the matrix or substrate, divided by the latter. For the inclusion, b is the trace of the total strain inside it, measured from the unstrained matrix lattice, divided by the misfit. For the film, both in-plane elastic strains are −f, and ez is the elastic strain normal to the film.
-/

open Real

namespace ElasticEnergyOfACoherentInclusion

/-- The ratio (3 lam + 2 mus)/(lam + 2 mus), which is three times the bulk modulus divided by lam + 2 mus, equals b = (1 + nu)/(1 − nu). -/
theorem dilatation_ratio_from_lame_constants (nu EY b lam mus : ℝ) (hnu : 0 < nu) (hEY : 0 < EY) (hne : 1 - nu ≠ 0)
    (hne1 : (1 + nu) * (1 - 2 * nu) ≠ 0) (hne2 : lam + 2 * mus ≠ 0)
    (eb : b = (1 + nu) / (1 - nu)) (elam : lam = EY * nu / ((1 + nu) * (1 - 2 * nu)))
    (emus : mus = EY / (2 * (1 + nu))) :
    (3 * lam + 2 * mus) / (lam + 2 * mus) = b := by
  subst emus elam eb
  grind

/-- With b = (1 + nu)/(1 − nu), the expression for the total elastic energy of inclusion and matrix, per inclusion volume and per squared misfit, equals EY/(1 − nu). -/
theorem inclusion_energy_coefficient_eq (nu EY b lam mus : ℝ) (hnu : 0 < nu) (hEY : 0 < EY) (hne : 1 - nu ≠ 0)
    (hne1 : (1 + nu) * (1 - 2 * nu) ≠ 0) (eb : b = (1 + nu) / (1 - nu))
    (elam : lam = EY * nu / ((1 + nu) * (1 - 2 * nu))) (emus : mus = EY / (2 * (1 + nu))) :
    (lam * (b - 3) ^ 2 + 2 * mus * (b ^ 2 - 2 * b + 3)) / 2 = EY / (1 - nu) := by
  subst emus elam eb
  grind

/-- For a film with positive misfit f, in-plane elastic strains −f and normal elastic strain ez = 2 nu f/(1 − nu), the elastic energy per film volume equals EY f²/(1 − nu). -/
theorem film_energy_density_eq (nu EY f ez lam mus : ℝ) (hnu : 0 < nu) (hEY : 0 < EY) (hf : 0 < f) (hne : 1 - nu ≠ 0)
    (hne1 : (1 + nu) * (1 - 2 * nu) ≠ 0) (eez : ez = 2 * nu * f / (1 - nu))
    (elam : lam = EY * nu / ((1 + nu) * (1 - 2 * nu))) (emus : mus = EY / (2 * (1 + nu))) :
    (lam * (ez - 2 * f) ^ 2 + 2 * mus * (2 * f ^ 2 + ez ^ 2)) / 2 = EY * f ^ 2 / (1 - nu) := by
  subst emus elam eez
  grind

end ElasticEnergyOfACoherentInclusion
